import Mathlib

/-!
# Undulator radiation: on-axis field, momentum mismatch and recoil shift

An electron of mass m and energy Es = γm (ħ = c = 1, γ ≫ 1) crosses a planar undulator with field B₀cos u, where u = kᵤz. Ks = eB₀/(mkᵤ) is the deflection parameter, ths the small observation angle. Classically, to leading order, the velocity obeys βx = (Ks/γ)sin u and 1−βz = (1+Ks²sin²u)/(2γ²).

Quantum mechanically, a spinless electron with energy E and transverse momentum p has approximate longitudinal quasi-momentum E−(mst²+p²)/(2E), with effective mass mst = m√(1+Ks²/2). Emitting a photon of energy ω = y·Es leaves it energy Es(1−y) and transverse momentum y·Es·ths. The mismatch q is the initial minus the final quasi-momentum, minus the photon's longitudinal momentum y·Es(1−ths²/2). Lines lie at q = nkᵤ, that is, ω/(1−ω/Es) = om, where om is the nth harmonic's angular frequency without recoil.
-/

open Real

namespace UndulatorRadiationOnAxisFieldMomentum

/-- The on-axis far-field factor −βx/(1−βz), divided by γ, is −2Ks·sin u/(1+Ks²sin²u) to leading order. The derivative of this expression with respect to u is −2Ks·cos u·(1−Ks²sin²u)/(1+Ks²sin²u)². -/
theorem deriv_on_axis_far_field_factor (u Ks : ℝ) (hKs : 0 < Ks) (hne : 1 + Ks ^ 2 * (sin u) ^ 2 ≠ 0)
    (hne1 : (1 + Ks ^ 2 * (sin u) ^ 2) ^ 2 ≠ 0) :
    deriv (fun u ↦ (-2) * Ks * sin u / (1 + Ks ^ 2 * (sin u) ^ 2)) u = (-2) * Ks * cos u * (1 - Ks ^ 2 * (sin u) ^ 2) / (1 + Ks ^ 2 * (sin u) ^ 2) ^ 2 := by
  have hder : HasDerivAt (fun u ↦ (-2) * Ks * sin u / (1 + Ks ^ 2 * (sin u) ^ 2)) _ u :=
    ((hasDerivAt_id' _).sin.const_mul ((-2) * Ks)).fun_div ((((hasDerivAt_id' _).sin.fun_pow 2).const_mul (Ks ^ 2)).const_add 1) hne
  rw [hder.deriv]
  ring

/-- The initial quasi-momentum minus the final quasi-momentum and the photon's longitudinal momentum, each in its small-angle form, equals y·Es·(mst²+Es²·ths²)/(2Es²(1−y)). -/
theorem momentum_mismatch_from_quasi_momenta (ths Es mst y : ℝ) (hths : 0 < ths) (hEs : 0 < Es) (hmst : 0 < mst) (hy : 0 < y)
    (hne : 2 * Es * (1 - y) ≠ 0) (hne1 : 2 * Es ^ 2 * (1 - y) ≠ 0) :
    Es - mst ^ 2 / (2 * Es) - (Es * (1 - y) - (mst ^ 2 + (y * Es * ths) ^ 2) / (2 * Es * (1 - y))) - y * Es * (1 - ths ^ 2 / 2) = y * Es * (mst ^ 2 + Es ^ 2 * ths ^ 2) / (2 * Es ^ 2 * (1 - y)) := by
  grind

/-- The effective-mass term and the angular term of the momentum mismatch add up to y·Es·(mst²+Es²·ths²)/(2Es²(1−y)). -/
theorem mismatch_mass_and_angle_terms_combine (ths Es mst y : ℝ) (hths : 0 < ths) (hEs : 0 < Es) (hmst : 0 < mst) (hy : 0 < y)
    (hne : Es * (1 - y) ≠ 0) (hne1 : 1 - y ≠ 0) (hne2 : 2 * Es ^ 2 * (1 - y) ≠ 0) :
    mst ^ 2 / 2 * (1 / (Es * (1 - y)) - 1 / Es) + y * Es * ths ^ 2 / 2 * (y / (1 - y) + 1) = y * Es * (mst ^ 2 + Es ^ 2 * ths ^ 2) / (2 * Es ^ 2 * (1 - y)) := by
  field_simp
  ring

/-- The recoil-shifted frequency ω = om/(1+om/Es) satisfies the line condition ω/(1−ω/Es) = om. -/
theorem recoil_shifted_frequency_solves_line_condition (Es om : ℝ) (hEs : 0 < Es) (hom : 0 < om) (hne : 1 - om / (1 + om / Es) / Es ≠ 0) :
    om / (1 + om / Es) / (1 - om / (1 + om / Es) / Es) = om := by
  grind

/-- The wavelength at the recoil-shifted frequency om/(1+om/Es) exceeds the wavelength without recoil, 2π/om, by 2π/Es. -/
theorem recoil_wavelength_shift (Es om : ℝ) (hEs : 0 < Es) (hom : 0 < om) :
    2 * π / (om / (1 + om / Es)) = 2 * π / om + 2 * π / Es := by
  field_simp

/-- For the factor y/(1−y), which carries the dependence of the mismatch on photon energy, y times the derivative of its logarithm with respect to y equals 1/(1−y). -/
theorem log_derivative_of_mismatch_factor (y : ℝ) (hy : 0 < y) (hne : 1 - y ≠ 0) :
    y * deriv (fun y ↦ log (y / (1 - y))) y = 1 / (1 - y) := by
  have hder : HasDerivAt (fun y ↦ log (y / (1 - y))) _ y :=
    ((hasDerivAt_id' _).fun_div ((hasDerivAt_id' _).const_sub 1) hne).log (by positivity)
  rw [hder.deriv]
  field_simp
  ring

end UndulatorRadiationOnAxisFieldMomentum
